import Mathlib

/-!
# Splitting and Gibbs energy of an ideal (Al,In)(As,Sb) film

An (Al,In)(As,Sb) film mixes ideally, its cation and anion sites being occupied independently. With In fraction x and Sb fraction y, the states AlAs, InAs, AlSb and InSb have probabilities (1−x)(1−y), x(1−y), (1−x)y and xy. The reciprocal reaction AlSb + InAs → AlAs + InSb has Gibbs energy G_rec < 0.

The symbol d is the composition shift when the film with x=y=1/2 splits into equal amounts with x=y=1/2+d and x=y=1/2−d. Further, u = 2x−1, v = 2y−1, t = RT (gas constant times temperature) and Js = −G_rec/4. The symbols su and sv are s(u) and s(v), where s(u) = ½[(1+u)ln(1+u) + (1−u)ln(1−u)] is a sublattice's molar mixing entropy lost relative to equal occupation, divided by R. Finally, gs is the molar Gibbs energy with constant and linear terms in u and v dropped.
-/

open Real

namespace SplittingAndGibbsEnergyOfAn

/-- For positive u, v, t and Js, the Gibbs energy gs = −Js·u·v + t(su + sv) equals the sum of a cation term t·su − Js·u²/2, an anion term t·sv − Js·v²/2 and the coupling term Js(u − v)²/2. -/
theorem gibbs_energy_as_sublattice_terms_plus_square (u v t Js su sv gs : ℝ) (hu : 0 < u) (hv : 0 < v) (ht : 0 < t) (hJs : 0 < Js)
    (esu : su = ((1 + u) * log (1 + u) + (1 - u) * log (1 - u)) / 2)
    (esv : sv = ((1 + v) * log (1 + v) + (1 - v) * log (1 - v)) / 2)
    (egs : gs = (-Js) * u * v + t * (su + sv)) :
    gs = t * su - Js * u ^ 2 / 2 + (t * sv - Js * v ^ 2 / 2) + Js * (u - v) ^ 2 / 2 := by
  subst egs esv esu
  ring

/-- For positive u and v, with x = (1 + u)/2 and y = (1 + v)/2, the product of site fractions 16·x(1 − x)·y(1 − y) equals (1 − u²)(1 − v²). -/
theorem composition_product_in_centred_variables (u v : ℝ) (hu : 0 < u) (hv : 0 < v) :
    16 * ((1 + u) / 2) * (1 - (1 + u) / 2) * ((1 + v) / 2) * (1 - (1 + v) / 2) = (1 - u ^ 2) * (1 - v ^ 2) := by
  ring

end SplittingAndGibbsEnergyOfAn
